import Mathlib

/-!
# Recursion coefficients for band edges and a power law at the band centre

The recursion method maps a Hamiltonian with local density of states w(x) and band edges x=±1 onto a chain with site energies aₙ and hoppings bₙ. The orthogonal polynomials of w, xⁿ+cₙxⁿ⁻¹+dₙxⁿ⁻²+…, give aₙ=cₙ−cₙ₊₁ and, for even w, bₙ²=dₙ−dₙ₊₁. These relations and the formula for cₙ are premises. The theorems check algebra, with the variables n, p, q, gam real and positive.

For w=(1−x)^p(1+x)^q: s=p+q, Dq=q−p, NN=2n+s, cn=−Dq·n/(2n+s) is cₙ, and an is aₙ.

For w=|x|^gam·(1−x²)^p, which y=2x²−1 reduces to the first form: KK=2n+2p+gam; dev and dod are dₙ for even and odd n; bev and bod are bₙ² for even and odd n.

For the cone w=|x| (p=0, gam=1), kev and kod are bₙ² for even and odd n. The staggered amplitude is Aₙ=−(−1)ⁿ·4n(bₙ²−1/4).
-/

open Real

namespace RecursionCoefficientsForBandEdgesAnd

/-- For the band (1−x)^p(1+x)^q, the formula for cₙ gives the site energy cₙ − cₙ₊₁ = (q² − p²)/(NN(NN+2)). -/
theorem site_energy_from_edge_exponents (n p q s NN an Dq cn : ℝ) (hn : 0 < n) (hp : 0 < p) (hq : 0 < q) (es : s = p + q)
    (eNN : NN = 2 * n + s) (ean : an = (q ^ 2 - p ^ 2) / (NN * (NN + 2))) (eDq : Dq = q - p)
    (ecn : cn = (-Dq) * n / (2 * n + s)) :
    cn - (-(q - p)) * (n + 1) / (2 * (n + 1) + (p + q)) = an := by
  subst ecn eDq ean eNN es
  field_simp
  ring

/-- With cₙ of the band (1−x)^p(1+x)^q, (cₙ − n)/2 equals −n(n+q)/(2n+p+q). The expression (cₙ − n)/2 is the coefficient of x²ⁿ⁻² in 2⁻ⁿ times that band's degree-n polynomial taken at 2x²−1. -/
theorem subleading_coefficient_after_quadratic_substitution (n p q Dq s cn : ℝ) (hn : 0 < n) (hp : 0 < p) (hq : 0 < q) (eDq : Dq = q - p)
    (es : s = p + q) (ecn : cn = (-Dq) * n / (2 * n + s)) :
    (cn - n) / 2 = (-n) * (n + q) / (2 * n + p + q) := by
  subst ecn es eDq
  field_simp
  ring

/-- At m = n/2 and q = (gam−1)/2, the expression (cₘ − m)/2 equals −n(n+gam−1)/(2(KK−1)), the formula for dₙ at even n. -/
theorem polynomial_coefficient_d_even (n p gam KK dev : ℝ) (hn : 0 < n) (hp : 0 < p) (hgam : 0 < gam) (hne : 2 * (KK - 1) ≠ 0)
    (hne1 : 2 * (n / 2) + (p + (gam - 1) / 2) ≠ 0) (eKK : KK = 2 * n + 2 * p + gam)
    (edev : dev = (-n) * (n + gam - 1) / (2 * (KK - 1))) :
    ((-((gam - 1) / 2 - p)) * (n / 2) / (2 * (n / 2) + (p + (gam - 1) / 2)) - n / 2) / 2 = dev := by
  subst edev eKK
  grind

/-- At m = (n−1)/2 and q = (gam+1)/2, the expression (cₘ − m)/2 equals −(n−1)(n+gam)/(2(KK−1)), the formula for dₙ at odd n. -/
theorem polynomial_coefficient_d_odd (n p gam KK dod : ℝ) (hn : 0 < n) (hp : 0 < p) (hgam : 0 < gam) (hne : 2 * (KK - 1) ≠ 0)
    (hne1 : 2 * ((n - 1) / 2) + (p + (gam + 1) / 2) ≠ 0) (eKK : KK = 2 * n + 2 * p + gam)
    (edod : dod = (-(n - 1)) * (n + gam) / (2 * (KK - 1))) :
    ((-((gam + 1) / 2 - p)) * ((n - 1) / 2) / (2 * ((n - 1) / 2) + (p + (gam + 1) / 2)) - (n - 1) / 2) / 2 = dod := by
  subst edod eKK
  grind

/-- The even-index formula for dₙ minus the odd-index formula for dₙ₊₁ equals ((KK−gam)² − 4p²)/(4(KK²−1)), the squared hopping at even n. -/
theorem squared_hopping_even_from_d_difference (n p gam KK bev dev : ℝ) (hn : 0 < n) (hp : 0 < p) (hgam : 0 < gam)
    (hne : 4 * (KK ^ 2 - 1) ≠ 0) (hne1 : 2 * (KK - 1) ≠ 0)
    (hne2 : 2 * (2 * (n + 1) + 2 * p + gam - 1) ≠ 0) (eKK : KK = 2 * n + 2 * p + gam)
    (ebev : bev = ((KK - gam) ^ 2 - 4 * p ^ 2) / (4 * (KK ^ 2 - 1)))
    (edev : dev = (-n) * (n + gam - 1) / (2 * (KK - 1))) :
    dev - (-(n + 1 - 1)) * (n + 1 + gam) / (2 * (2 * (n + 1) + 2 * p + gam - 1)) = bev := by
  subst edev ebev eKK
  grind

/-- The odd-index formula for dₙ minus the even-index formula for dₙ₊₁ equals ((KK+gam)² − 4p²)/(4(KK²−1)), the squared hopping at odd n. -/
theorem squared_hopping_odd_from_d_difference (n p gam KK bod dod : ℝ) (hn : 0 < n) (hp : 0 < p) (hgam : 0 < gam)
    (hne : 4 * (KK ^ 2 - 1) ≠ 0) (hne1 : 2 * (KK - 1) ≠ 0)
    (hne2 : 2 * (2 * (n + 1) + 2 * p + gam - 1) ≠ 0) (eKK : KK = 2 * n + 2 * p + gam)
    (ebod : bod = ((KK + gam) ^ 2 - 4 * p ^ 2) / (4 * (KK ^ 2 - 1)))
    (edod : dod = (-(n - 1)) * (n + gam) / (2 * (KK - 1))) :
    dod - (-(n + 1)) * (n + 1 + gam - 1) / (2 * (2 * (n + 1) + 2 * p + gam - 1)) = bod := by
  subst edod ebod eKK
  grind

/-- The squared hopping at even n factorises as n(n+2p)/(KK²−1). -/
theorem squared_hopping_even_factorised (n p gam KK bev : ℝ) (hn : 0 < n) (hp : 0 < p) (hgam : 0 < gam)
    (hne : 4 * (KK ^ 2 - 1) ≠ 0) (hne1 : KK ^ 2 - 1 ≠ 0) (eKK : KK = 2 * n + 2 * p + gam)
    (ebev : bev = ((KK - gam) ^ 2 - 4 * p ^ 2) / (4 * (KK ^ 2 - 1))) :
    bev = n * (n + 2 * p) / (KK ^ 2 - 1) := by
  subst ebev eKK
  field_simp
  ring

/-- The squared hopping at odd n factorises as (n+gam)(n+gam+2p)/(KK²−1). -/
theorem squared_hopping_odd_factorised (n p gam KK bod : ℝ) (hn : 0 < n) (hp : 0 < p) (hgam : 0 < gam)
    (hne : 4 * (KK ^ 2 - 1) ≠ 0) (hne1 : KK ^ 2 - 1 ≠ 0) (eKK : KK = 2 * n + 2 * p + gam)
    (ebod : bod = ((KK + gam) ^ 2 - 4 * p ^ 2) / (4 * (KK ^ 2 - 1))) :
    bod = (n + gam) * (n + gam + 2 * p) / (KK ^ 2 - 1) := by
  subst ebod eKK
  field_simp
  ring

/-- At the cone values p = 0 and gam = 1, the formula for the squared hopping at odd n reduces to (n+1)/(4n). -/
theorem cone_squared_hopping_odd (n kod : ℝ) (hn : 0 < n) (hne : 4 * ((2 * n + 2 * 0 + 1) ^ 2 - 1) ≠ 0)
    (ekod : kod = (n + 1) / (4 * n)) :
    ((2 * n + 2 * 0 + 1 + 1) ^ 2 - 4 * 0 ^ 2) / (4 * ((2 * n + 2 * 0 + 1) ^ 2 - 1)) = kod := by
  subst ekod
  grind

/-- At the cone values p = 0 and gam = 1, the formula for the squared hopping at even n reduces to n/(4(n+1)). -/
theorem cone_squared_hopping_even (n kev : ℝ) (hn : 0 < n) (hne : 4 * ((2 * n + 2 * 0 + 1) ^ 2 - 1) ≠ 0)
    (ekev : kev = n / (4 * (n + 1))) :
    ((2 * n + 2 * 0 + 1 - 1) ^ 2 - 4 * 0 ^ 2) / (4 * ((2 * n + 2 * 0 + 1) ^ 2 - 1)) = kev := by
  subst ekev
  grind

/-- For the cone at odd n, where bₙ² = (n+1)/(4n), the staggered amplitude 4n(bₙ² − 1/4) equals 1. -/
theorem cone_staggered_amplitude_odd (n kod : ℝ) (hn : 0 < n) (ekod : kod = (n + 1) / (4 * n)) :
    4 * n * (kod - 1 / 4) = 1 := by
  subst ekod
  field_simp
  ring

/-- For the cone at even n, where bₙ² = n/(4(n+1)), the staggered amplitude −4n(bₙ² − 1/4) equals n/(n+1). -/
theorem cone_staggered_amplitude_even (n kev : ℝ) (hn : 0 < n) (ekev : kev = n / (4 * (n + 1))) :
    (-4) * n * (kev - 1 / 4) = n / (n + 1) := by
  subst ekev
  field_simp
  ring

end RecursionCoefficientsForBandEdgesAnd
